import Mathlib

/-!
# Matched pi and bridged-T attenuators

A mirror-symmetric pad of linear, positive resistors sits between a source and a load, both of resistance Z. The voltage attenuation q > 1 is the load voltage with source and load joined directly, divided by the load voltage behind the pad. Rev and Rod are the resistances seen at a port when the two ports are driven through Z by equal (even) or opposite (odd) source voltages. Their divider fractions are Rev/(Rev + Z) and Rod/(Rod + Z). The pad is matched, with input resistance Z, when these fractions add to 1; its attenuation is q when they differ by 1/q.

In the pi pad, Rs joins the ports and a shunt Rp runs from each port to ground. In the bridged-T pad, two arms Z meet at a centre node, Rc runs from there to ground, and Rb bridges the ports.
-/

open Real

namespace MatchedPiAndBridgedTAttenuators

/-- With half-circuit resistances Rev = Z(q + 1)/(q − 1) and Rod = Z(q − 1)/(q + 1), the even and odd divider fractions add to 1. -/
theorem even_odd_divider_fractions_sum_to_one (q Z Rev Rod : ℝ) (hq : 0 < q) (hZ : 0 < Z) (hne : q - 1 ≠ 0) (hne1 : Rev + Z ≠ 0)
    (hne2 : Rod + Z ≠ 0) (eRev : Rev = Z * (q + 1) / (q - 1))
    (eRod : Rod = Z * (q - 1) / (q + 1)) :
    Rev / (Rev + Z) + Rod / (Rod + Z) = 1 := by
  subst eRod eRev
  grind

/-- With the same half-circuit resistances, the even divider fraction exceeds the odd one by 1/q. -/
theorem even_odd_divider_fractions_differ_by_inverse_attenuation (q Z Rev Rod : ℝ) (hq : 0 < q) (hZ : 0 < Z) (hne : q - 1 ≠ 0) (hne1 : Rev + Z ≠ 0)
    (hne2 : Rod + Z ≠ 0) (eRev : Rev = Z * (q + 1) / (q - 1))
    (eRod : Rod = Z * (q - 1) / (q + 1)) :
    Rev / (Rev + Z) - Rod / (Rod + Z) = 1 / q := by
  subst eRod eRev
  grind

/-- In the matched bridged-T pad, the fractions of the input power taken by the input arm, (1 − 1/q)², by the bridge and the shunt, (q − 1)/q² each, and by the load, 1/q², add to 1. -/
theorem bridged_t_power_fractions_sum_to_one (q : ℝ) (hq : 0 < q) :
    (1 - 1 / q) ^ 2 + 2 * (q - 1) / q ^ 2 + 1 / q ^ 2 = 1 := by
  field_simp
  ring

/-- For the bridged-T values Rb = Z(q − 1) and Rc = Z/(q − 1), the product of bridge and shunt resistance is Z², whatever the attenuation. -/
theorem bridged_t_bridge_shunt_product (q Z Rb Rc : ℝ) (hq : 0 < q) (hZ : 0 < Z) (hne : q - 1 ≠ 0) (eRb : Rb = Z * (q - 1))
    (eRc : Rc = Z / (q - 1)) :
    Rb * Rc = Z ^ 2 := by
  subst eRc eRb
  field_simp

/-- For the pi-pad values Rs = Z(q² − 1)/(2q) and Rp = Z(q + 1)/(q − 1), the product of series and shunt resistance is Z²(q + 1)²/(2q). -/
theorem pi_pad_series_shunt_product (q Z Rp Rs : ℝ) (hq : 0 < q) (hZ : 0 < Z) (hne : q - 1 ≠ 0)
    (eRp : Rp = Z * (q + 1) / (q - 1)) (eRs : Rs = Z * (q ^ 2 - 1) / (2 * q)) :
    Rs * Rp = Z ^ 2 * (q + 1) ^ 2 / (2 * q) := by
  subst eRs eRp
  field_simp
  ring

end MatchedPiAndBridgedTAttenuators
